import Mathlib

/-!
# Drift and diffusion of N₂⁺ ions across one grid cell

N₂⁺ ions drift and diffuse along x, which points towards the cathode, through a grid cell of width L. The drift velocity v (positive towards the cathode), the diffusion coefficient D and the ion flux Γ = v·n − D·dn/dx are taken as constant across the cell. The ion density n is a at the first node and b at the second, which lies a distance L further along x. For v ≠ 0, the density at distance s from the first node is n(s) = a + (b − a)·(exp(v·s/D) − 1)/(exp(v·L/D) − 1). With z = v·L/D and B(z) = z/(exp(z) − 1), so that B(−z) = z/(1 − exp(−z)), the flux is Γ = (D/L)·(B(−z)·a − B(z)·b).
-/

open Real

namespace DriftAndDiffusionOfNIons

/-- For nonzero z, the weight B(−z) of the first node's density in the flux exceeds the weight B(z) of the second node's density by exactly z. -/
theorem flux_weights_differ_by_z (z : ℝ) (hne : 1 - exp (-z) ≠ 0) (hne1 : exp z - 1 ≠ 0) :
    z / (1 - exp (-z)) - z / (exp z - 1) = z := by
  simp only [Real.exp_add, Real.exp_sub, Real.exp_neg]
  field_simp

/-- At s = 0, the exponential density profile takes the value a of the first node. -/
theorem density_profile_at_first_node (D L a b v : ℝ) (hD : 0 < D) (hL : 0 < L) (ha : 0 < a) (hb : 0 < b)
    (hne : exp (v * L / D) - 1 ≠ 0) :
    a + (b - a) * (exp (v * 0 / D) - 1) / (exp (v * L / D) - 1) = a := by
  norm_num

/-- At s = L, the exponential density profile takes the value b of the second node. -/
theorem density_profile_at_second_node (D L a b v : ℝ) (hD : 0 < D) (hL : 0 < L) (ha : 0 < a) (hb : 0 < b)
    (hne : exp (v * L / D) - 1 ≠ 0) :
    a + (b - a) * (exp (v * L / D) - 1) / (exp (v * L / D) - 1) = b := by
  field_simp
  ring

end DriftAndDiffusionOfNIons
